import Mathlib

/-!
# Effective permittivity of a porous dielectric in Bruggeman's model

Bruggeman's model treats skeleton grains and pores as linear, isotropic, nonconducting spheres, each embedded in a uniform medium of relative permittivity z carrying the quasi-static mean field E₀. The skeleton has relative permittivity x, the pores y; q is the pore volume fraction. In single-sphere theorems, x belongs to either phase.

Let r be the distance from a sphere's centre divided by its radius, θ the angle from the field, and β = (x−z)/(x+2z). The potential, in units of E₀ times the radius, is −ein·r·cosθ inside and −(r−β/r²)·cosθ outside; ein is the interior field divided by E₀.

Gs is the volume-weighted mean of β over both phases; self-consistency requires Gs = 0. With bs = (2−3q)x+(3q−1)y and Ss = √(bs²+8xy), its positive root in z is the effective permittivity ks = (bs+Ss)/4.
-/

open Real

namespace EffectivePermittivityOfAPorousDielectric

/-- With ein = 3z/(x+2z), the radial factors of the outer and inner potentials, r − β/r² and ein·r, agree at the sphere's surface r = 1. -/
theorem potential_continuous_at_sphere_surface (x z ein : ℝ) (hx : 0 < x) (hz : 0 < z) (eein : ein = 3 * z / (x + 2 * z)) :
    1 - (x - z) / (x + 2 * z) / 1 ^ 2 = ein := by
  subst eein
  field_simp
  ring

/-- With ein = 3z/(x+2z), the normal displacement is continuous at the sphere's surface: z times the r-derivative of r − β/r² at r = 1 equals x·ein. -/
theorem normal_displacement_continuous_at_sphere_surface (x z ein : ℝ) (hx : 0 < x) (hz : 0 < z) (eein : ein = 3 * z / (x + 2 * z)) :
    z * deriv (fun r ↦ r - (x - z) / (x + 2 * z) / r ^ 2) 1 = x * ein := by
  subst eein
  have hder : HasDerivAt (fun r ↦ r - (x - z) / (x + 2 * z) / r ^ 2) _ 1 :=
    (hasDerivAt_id' _).fun_sub ((hasDerivAt_const _ ((x - z) / (x + 2 * z))).fun_div ((hasDerivAt_id' _).fun_pow 2) (by positivity))
  rw [hder.deriv]
  field_simp
  ring

/-- Multiplying the Bruggeman function Gs by (x+2z)(y+2z) gives xy + bs·z − 2z², a quadratic in the permittivity z of the medium. -/
theorem bruggeman_function_cleared_of_denominators (x y z q Gs bs : ℝ) (hx : 0 < x) (hy : 0 < y) (hz : 0 < z) (hq : 0 < q)
    (eGs : Gs = (1 - q) * (x - z) / (x + 2 * z) + q * (y - z) / (y + 2 * z))
    (ebs : bs = (2 - 3 * q) * x + (3 * q - 1) * y) :
    Gs * (x + 2 * z) * (y + 2 * z) = x * y + bs * z - 2 * z ^ 2 := by
  subst ebs eGs
  field_simp
  ring

/-- At fixed sphere permittivity x, the derivative of the dipole coefficient β with respect to the permittivity z of the medium is −3x/(x+2z)². -/
theorem dipole_coefficient_deriv_medium_permittivity (x z : ℝ) (hx : 0 < x) (hz : 0 < z) :
    deriv (fun z ↦ (x - z) / (x + 2 * z)) z = (-3) * x / (x + 2 * z) ^ 2 := by
  have hder : HasDerivAt (fun z ↦ (x - z) / (x + 2 * z)) _ z :=
    ((hasDerivAt_id' _).const_sub x).fun_div (((hasDerivAt_id' _).const_mul 2).const_add x) (by positivity)
  rw [hder.deriv]
  ring

/-- At fixed y, z and q, the derivative of the Bruggeman function with respect to the skeleton permittivity x is the skeleton fraction 1−q times the square of the skeleton's field ratio 3z/(x+2z), divided by 3z. -/
theorem bruggeman_function_deriv_skeleton_permittivity (x y z q : ℝ) (hx : 0 < x) (hy : 0 < y) (hz : 0 < z) (hq : 0 < q) :
    deriv (fun x ↦ (1 - q) * (x - z) / (x + 2 * z) + q * (y - z) / (y + 2 * z)) x = (1 - q) * (3 * z / (x + 2 * z)) ^ 2 / (3 * z) := by
  have hder : HasDerivAt (fun x ↦ (1 - q) * (x - z) / (x + 2 * z) + q * (y - z) / (y + 2 * z)) _ x :=
    ((((hasDerivAt_id' _).sub_const z).const_mul (1 - q)).fun_div ((hasDerivAt_id' _).add_const (2 * z)) (by positivity)).add_const (q * (y - z) / (y + 2 * z))
  rw [hder.deriv]
  field_simp
  ring

/-- At fixed x, z and q, the derivative of the Bruggeman function with respect to the pore permittivity y is the pore fraction q times the square of the pores' field ratio 3z/(y+2z), divided by 3z. -/
theorem bruggeman_function_deriv_pore_permittivity (x y z q : ℝ) (hx : 0 < x) (hy : 0 < y) (hz : 0 < z) (hq : 0 < q) :
    deriv (fun y ↦ (1 - q) * (x - z) / (x + 2 * z) + q * (y - z) / (y + 2 * z)) y = q * (3 * z / (y + 2 * z)) ^ 2 / (3 * z) := by
  have hder : HasDerivAt (fun y ↦ (1 - q) * (x - z) / (x + 2 * z) + q * (y - z) / (y + 2 * z)) _ y :=
    ((((hasDerivAt_id' _).sub_const z).const_mul q).fun_div ((hasDerivAt_id' _).add_const (2 * z)) (by positivity)).const_add ((1 - q) * (x - z) / (x + 2 * z))
  rw [hder.deriv]
  field_simp
  ring

/-- At fixed porosity and pore permittivity, the derivative of the effective permittivity ks with respect to the skeleton permittivity x is ((2−3q)·ks + y)/Ss. -/
theorem effective_permittivity_deriv_skeleton_permittivity (x y q bs Ss ks : ℝ) (hx : 0 < x) (hy : 0 < y) (hq : 0 < q) (hne : Ss ≠ 0)
    (ebs : bs = (2 - 3 * q) * x + (3 * q - 1) * y) (eSs : Ss = √(bs ^ 2 + 8 * x * y))
    (eks : ks = (bs + Ss) / 4) :
    deriv (fun x ↦ ((2 - 3 * q) * x + (3 * q - 1) * y + √(((2 - 3 * q) * x + (3 * q - 1) * y) ^ 2 + 8 * x * y)) / 4) x = ((2 - 3 * q) * ks + y) / Ss := by
  subst eks eSs ebs
  have hder : HasDerivAt (fun x ↦ ((2 - 3 * q) * x + (3 * q - 1) * y + √(((2 - 3 * q) * x + (3 * q - 1) * y) ^ 2 + 8 * x * y)) / 4) _ x :=
    ((((hasDerivAt_id' _).const_mul (2 - 3 * q)).add_const ((3 * q - 1) * y)).fun_add ((((((hasDerivAt_id' _).const_mul (2 - 3 * q)).add_const ((3 * q - 1) * y)).fun_pow 2).fun_add (((hasDerivAt_id' _).const_mul 8).mul_const y)).sqrt (by positivity))).div_const 4
  rw [hder.deriv]
  field_simp
  ring

/-- At fixed porosity and skeleton permittivity, the derivative of the effective permittivity ks with respect to the pore permittivity y is ((3q−1)·ks + x)/Ss. -/
theorem effective_permittivity_deriv_pore_permittivity (x y q bs Ss ks : ℝ) (hx : 0 < x) (hy : 0 < y) (hq : 0 < q) (hne : Ss ≠ 0)
    (ebs : bs = (2 - 3 * q) * x + (3 * q - 1) * y) (eSs : Ss = √(bs ^ 2 + 8 * x * y))
    (eks : ks = (bs + Ss) / 4) :
    deriv (fun y ↦ ((2 - 3 * q) * x + (3 * q - 1) * y + √(((2 - 3 * q) * x + (3 * q - 1) * y) ^ 2 + 8 * x * y)) / 4) y = ((3 * q - 1) * ks + x) / Ss := by
  subst eks eSs ebs
  have hder : HasDerivAt (fun y ↦ ((2 - 3 * q) * x + (3 * q - 1) * y + √(((2 - 3 * q) * x + (3 * q - 1) * y) ^ 2 + 8 * x * y)) / 4) _ y :=
    ((((hasDerivAt_id' _).const_mul (3 * q - 1)).const_add ((2 - 3 * q) * x)).fun_add ((((((hasDerivAt_id' _).const_mul (3 * q - 1)).const_add ((2 - 3 * q) * x)).fun_pow 2).fun_add ((hasDerivAt_id' _).const_mul (8 * x))).sqrt (by positivity))).div_const 4
  rw [hder.deriv]
  field_simp
  ring

end EffectivePermittivityOfAPorousDielectric
